import Mathlib

/-!
# Avalanche multiplication and breakdown voltage in a uniform field

A steady, one-dimensional drift current crosses a semiconductor region of length L in a uniform field F = V/L, where V is the voltage across the region. Electrons and holes have the same ionisation rate per unit length of drift, α = A·exp(−B/F), with constants A and B. Recombination and space charge are neglected. The region then multiplies a primary current by M = 1/(1 − αL), and breakdown is the condition αL = 1, which gives the breakdown voltage BL/ln(AL).

In the theorem on multiplication, v is the voltage V, a is the pure number AL and b is the voltage BL, so that αL = a·exp(−b/v) and ln M = −ln(1 − a·exp(−b/v)). In the theorem on the breakdown voltage, x is the length L, a is the rate constant A and b is the field constant B.
-/

open Real

namespace AvalancheMultiplicationAndBreakdownVoltageIn

/-- The derivative of ln M with respect to the voltage v is (M − 1)·b/v², where M = 1/(1 − a·exp(−b/v)) is the multiplication factor. -/
theorem deriv_log_multiplication_wrt_voltage (a b v : ℝ) (ha : 0 < a) (hb : 0 < b) (hv : 0 < v) (hne : 1 - a * exp ((-b) / v) ≠ 0) :
    deriv (fun v ↦ -log (1 - a * exp ((-b) / v))) v = (1 / (1 - a * exp ((-b) / v)) - 1) * b / v ^ 2 := by
  have hder : HasDerivAt (fun v ↦ -log (1 - a * exp ((-b) / v))) _ v :=
    (((((hasDerivAt_const _ (-b)).fun_div (hasDerivAt_id' _) (by positivity)).exp.const_mul a).const_sub 1).log hne).fun_neg
  rw [hder.deriv]
  grind

/-- The derivative of the breakdown voltage b·x/ln(a·x) with respect to the length x of the region is b·(ln(a·x) − 1)/(ln(a·x))². -/
theorem deriv_breakdown_voltage_wrt_length (x a b : ℝ) (hx : 0 < x) (ha : 0 < a) (hb : 0 < b) (hne : log (a * x) ≠ 0)
    (hne1 : (log (a * x)) ^ 2 ≠ 0) :
    deriv (fun x ↦ b * x / log (a * x)) x = b * (log (a * x) - 1) / (log (a * x)) ^ 2 := by
  have hder : HasDerivAt (fun x ↦ b * x / log (a * x)) _ x :=
    ((hasDerivAt_id' _).const_mul b).fun_div (((hasDerivAt_id' _).const_mul a).log (by positivity)) hne
  rw [hder.deriv]
  field_simp

end AvalancheMultiplicationAndBreakdownVoltageIn
